import Mathlib

/-!
# Heat conduction in microchannel fins

Parallel fins of thickness t stand on a heated base, separated by liquid channels of width w. Heat flows in each fin along its height only; the fin tips and the channel floor are insulated. The metal has conductivity ks, the liquid kf. The Nusselt number Nu, based on the length 2w, is fixed, so the film coefficient on the flanks is h = Nu·kf/(2w).

The fin height is hh, and z is the distance from the fin root. The inverse decay length is mm = √(2h/(ks·t)). The fin temperature above that of the liquid, divided by its value at the root, is cosh(mm·(hh − z))/cosh(mm·hh). For fins much taller than 1/mm, the heat transfer coefficient per base area is √(2h·ks·t)/(w + t). With r = t/w, this equals √(Nu·kf·ks)/w times √r/(1 + r).
-/

open Real

namespace HeatConductionInMicrochannelFins

/-- With the film coefficient Nu·kf/(2w) inserted, the base-area heat transfer coefficient of tall fins equals √(Nu·kf·ks·t/w)/(w + t). -/
theorem tall_fin_coefficient_in_terms_of_nusselt_number (kf ks Nu w t : ℝ) (hkf : 0 < kf) (hks : 0 < ks) (hNu : 0 < Nu) (hw : 0 < w) (ht : 0 < t) :
    √(2 * (Nu * kf / (2 * w)) * ks * t) / (w + t) = √(Nu * kf * ks * t / w) / (w + t) := by
  ring

/-- The temperature profile cosh(mm·(hh − z))/cosh(mm·hh) has zero gradient along the fin at the tip, z = hh. -/
theorem temperature_gradient_zero_at_fin_tip (hh mm : ℝ) (hhh : 0 < hh) (hmm : 0 < mm) :
    deriv (fun z ↦ cosh (mm * (hh - z)) / cosh (mm * hh)) hh = 0 := by
  have hder : HasDerivAt (fun z ↦ cosh (mm * (hh - z)) / cosh (mm * hh)) _ hh :=
    (((hasDerivAt_id' _).const_sub hh).const_mul mm).cosh.div_const (cosh (mm * hh))
  rw [hder.deriv]
  norm_num

/-- The factor √r/(1 + r) in the heat transfer coefficient of tall fins has the derivative (1 − r)/(2√r·(1 + r)²) with respect to the ratio r of wall thickness to channel width. -/
theorem deriv_tall_fin_thickness_factor (r : ℝ) (hr : 0 < r) :
    deriv (fun r ↦ √r / (1 + r)) r = (1 - r) / (2 * √r * (1 + r) ^ 2) := by
  have hder : HasDerivAt (fun r ↦ √r / (1 + r)) _ r :=
    ((hasDerivAt_id' _).sqrt (by positivity)).fun_div ((hasDerivAt_id' _).const_add 1) (by positivity)
  rw [hder.deriv]
  field_simp
  rw [Real.sq_sqrt (by positivity)]
  ring

end HeatConductionInMicrochannelFins
